import Mathlib

/-!
# Silylene wall flux with disilane dissociation in the falloff range

Si₂H₆ ⇌ SiH₄ + SiH₂ proceeds in a steady, well-mixed ideal gas at temperature T, with volume per wall area el. Disilane, silane and silylene have number densities nd, ns, nx; k1 and kr are the dissociation and insertion coefficients, kw silylene's wall loss velocity, and J1 = kw·nx its wall flux.

In the Lindemann model, energised disilane (density nstar, equilibrium ratio Keq to nd) is collisionally deactivated at frequency om = c·(xd + b·xs), fragments with coefficient k2 and forms by insertion with coefficient ka. Here xd, xs are the disilane and silane pressures, b silane's relative collision efficiency, c a constant. With xh = k2/c and xq = k_B·T·kw/(ka·el), the flux is el·Keq·k2·nd/G, where G = 1 + xh/(xd + b·xs) + xs/xq. Without silane, the falloff factor om/(om + k2) is fs at pressure xd and fP at total pressure Pt.
-/

open Real

namespace SilyleneWallFluxWithDisilaneDissociation

/-- With the flux J1 = el·k1·nd/(1 + kr·ns·el/kw), the silylene density J1/kw satisfies the steady balance: loss by insertion into silane plus loss to the wall equals production by dissociation. -/
theorem wall_flux_satisfies_silylene_balance (nd ns kw el k1 kr J1 : ℝ) (hnd : 0 < nd) (hns : 0 < ns) (hkw : 0 < kw) (hel : 0 < el)
    (hk1 : 0 < k1) (hkr : 0 < kr) (eJ1 : J1 = el * k1 * nd / (1 + kr * ns * el / kw)) :
    kr * ns * (J1 / kw) + kw / el * (J1 / kw) = k1 * nd := by
  subst eJ1
  field_simp
  ring

/-- With energised disilane at its steady density, the net production of silylene is Keq·k2·nd − ka·ns·nx multiplied by om/(om + k2), so dissociation and insertion carry the same falloff factor. -/
theorem both_directions_share_falloff_factor (nd ns nx om Keq k2 ka nstar : ℝ) (hnd : 0 < nd) (hns : 0 < ns) (hnx : 0 < nx)
    (hom : 0 < om) (hKeq : 0 < Keq) (hk2 : 0 < k2) (hka : 0 < ka)
    (enstar : nstar = (om * Keq * nd + ka * ns * nx) / (om + k2)) :
    k2 * nstar - ka * ns * nx = om / (om + k2) * (Keq * k2 * nd - ka * ns * nx) := by
  subst enstar
  field_simp
  ring

/-- At fixed disilane pressure, the ratio of the flux to the flux with coefficients frozen at their silane-free values has derivative (1 − fs)·b/xd with respect to the silane pressure at xs = 0. -/
theorem initial_slope_of_flux_over_fixed_coefficient_flux (xd b xh xq fs : ℝ) (hxd : 0 < xd) (hb : 0 < b) (hxh : 0 < xh) (hxq : 0 < xq)
    (hne : 1 + xh / (xd + b * 0) + 0 / xq ≠ 0) (hne1 : xd + b * 0 ≠ 0)
    (efs : fs = xd / (xd + xh)) :
    deriv (fun xs ↦ (1 + xh / xd + xs / xq) / (1 + xh / (xd + b * xs) + xs / xq)) 0 = (1 - fs) * b / xd := by
  subst efs
  have hder : HasDerivAt (fun xs ↦ (1 + xh / xd + xs / xq) / (1 + xh / (xd + b * xs) + xs / xq)) _ 0 :=
    (((hasDerivAt_id' _).div_const xq).const_add (1 + xh / xd)).fun_div ((((hasDerivAt_const _ xh).fun_div (((hasDerivAt_id' _).const_mul b).const_add xd) (by positivity)).const_add 1).fun_add ((hasDerivAt_id' _).div_const xq)) (by positivity)
  rw [hder.deriv]
  field_simp
  ring

/-- At fixed disilane pressure, −ln G, the logarithm of the flux up to a constant, has derivative b·(1 − fs)/xd − fs/xq with respect to the silane pressure at xs = 0: a collisional activation term minus a quenching term. -/
theorem initial_log_flux_slope_at_fixed_disilane_pressure (xd b xh xq fs : ℝ) (hxd : 0 < xd) (hb : 0 < b) (hxh : 0 < xh) (hxq : 0 < xq)
    (hne : xd + b * 0 ≠ 0) (efs : fs = xd / (xd + xh)) :
    deriv (fun xs ↦ -log (1 + xh / (xd + b * xs) + xs / xq)) 0 = b * (1 - fs) / xd - fs / xq := by
  subst efs
  have hder : HasDerivAt (fun xs ↦ -log (1 + xh / (xd + b * xs) + xs / xq)) _ 0 :=
    (((((hasDerivAt_const _ xh).fun_div (((hasDerivAt_id' _).const_mul b).const_add xd) (by positivity)).const_add 1).fun_add ((hasDerivAt_id' _).div_const xq)).log (by positivity)).fun_neg
  rw [hder.deriv]
  field_simp
  ring

/-- The silane-free falloff factor fs = xd/(xd + xh) satisfies (1 − fs)/fs = xh/xd. -/
theorem falloff_factor_ratio_eq_pressure_ratio (xd xh fs : ℝ) (hxd : 0 < xd) (hxh : 0 < xh) (efs : fs = xd / (xd + xh)) :
    (1 - fs) / fs = xh / xd := by
  subst efs
  field_simp
  ring

/-- When silane replaces disilane at fixed total pressure Pt, −ln G, the logarithm of the flux per disilane density up to a constant, has derivative (b − 1)·(1 − fP)/Pt − fP/xq with respect to the silane pressure at xs = 0. -/
theorem initial_log_slope_of_flux_per_disilane_at_fixed_total_pressure (b xh xq Pt fP : ℝ) (hb : 0 < b) (hxh : 0 < xh) (hxq : 0 < xq) (hPt : 0 < Pt)
    (hne : Pt - 0 + b * 0 ≠ 0) (efP : fP = Pt / (Pt + xh)) :
    deriv (fun xs ↦ -log (1 + xh / (Pt - xs + b * xs) + xs / xq)) 0 = (b - 1) * (1 - fP) / Pt - fP / xq := by
  subst efP
  have hder : HasDerivAt (fun xs ↦ -log (1 + xh / (Pt - xs + b * xs) + xs / xq)) _ 0 :=
    (((((hasDerivAt_const _ xh).fun_div (((hasDerivAt_id' _).const_sub Pt).fun_add ((hasDerivAt_id' _).const_mul b)) (by positivity)).const_add 1).fun_add ((hasDerivAt_id' _).div_const xq)).log (by positivity)).fun_neg
  rw [hder.deriv]
  grind

/-- At fixed densities, rate coefficients and wall loss velocity, the derivative of the logarithm of the silylene flux with respect to ln el is 1/(1 + kr·ns·el/kw). -/
theorem log_derivative_of_flux_in_volume_per_wall_area (nd ns kw el k1 kr : ℝ) (hnd : 0 < nd) (hns : 0 < ns) (hkw : 0 < kw) (hel : 0 < el)
    (hk1 : 0 < k1) (hkr : 0 < kr) :
    el * deriv (fun el ↦ log (el * k1 * nd / (1 + kr * ns * el / kw))) el = 1 / (1 + kr * ns * el / kw) := by
  have hder : HasDerivAt (fun el ↦ log (el * k1 * nd / (1 + kr * ns * el / kw))) _ el :=
    ((((hasDerivAt_id' _).mul_const k1).mul_const nd).fun_div ((((hasDerivAt_id' _).const_mul (kr * ns)).div_const kw).const_add 1) (by positivity)).log (by positivity)
  rw [hder.deriv]
  field_simp
  ring

end SilyleneWallFluxWithDisilaneDissociation
